import Mathlib

/-!
# Depletion of a p-type drift layer: field, stored energy and resistive heat

A p-type layer (width Ws, acceptor density Ns, permittivity es, hole mobility mus) is depleted from a blocking contact at x=0 to a sharp edge at x=ss, and neutral beyond, with uniform field En. Fields are one-dimensional and quasi-electrostatic; holes only drift. Acceptors are fully ionised, except in the last theorem, where fsym is the neutral region's ionised fraction and Ks the ionisation equilibrium constant. qs is the elementary charge, Vs the total potential drop, Js the constant terminal current density, taus the dielectric relaxation time, and jrise the neutral region's conduction current density at time t after switch-on. At rest (En=0) and full depletion, Q0s, E0s, V0s, U0s are contact charge, peak field, potential drop and field energy. A steady stroke moves the edge from 0 to Ws with conduction current density Js, lasting tss and releasing heat H1s. Extensive quantities are per area.
-/

open Real

namespace DepletionOfAPTypeDrift

/-- The permittivity times the slope in x of the field En + qs·Ns·(ss − x)/es equals −qs·Ns, the charge density of the depleted region. -/
theorem depleted_field_satisfies_gauss_law (qs Ns es ss x En : ℝ) (hqs : 0 < qs) (hNs : 0 < Ns) (hes : 0 < es) (hss : 0 < ss)
    (hx : 0 < x) :
    es * deriv (fun x ↦ En + qs * Ns * (ss - x) / es) x = (-qs) * Ns := by
  have hder : HasDerivAt (fun x ↦ En + qs * Ns * (ss - x) / es) _ x :=
    ((((hasDerivAt_id' _).const_sub ss).const_mul (qs * Ns)).div_const es).const_add En
  rw [hder.deriv]
  field_simp

/-- The charge on the blocking contact, the permittivity times the field at x = 0, equals qs·Ns·ss + es·En. -/
theorem charge_on_blocking_contact (qs Ns es ss En : ℝ) (hqs : 0 < qs) (hNs : 0 < Ns) (hes : 0 < es) (hss : 0 < ss) :
    es * (En + qs * Ns * (ss - 0) / es) = qs * Ns * ss + es * En := by
  field_simp
  ring

/-- At rest, the charge gained per unit advance of the edge, qs·Ns, divided by the derivative of the potential drop with respect to the edge position, equals es/ss. -/
theorem capacitance_at_rest_eq_permittivity_div_depleted_width (qs Ns es Ws ss : ℝ) (hqs : 0 < qs) (hNs : 0 < Ns) (hes : 0 < es) (hWs : 0 < Ws)
    (hss : 0 < ss) (hne : deriv (fun ss ↦ 0 * Ws + qs * Ns * ss ^ 2 / (2 * es)) ss ≠ 0) :
    qs * Ns / deriv (fun ss ↦ 0 * Ws + qs * Ns * ss ^ 2 / (2 * es)) ss = es / ss := by
  have hder : HasDerivAt (fun ss ↦ 0 * Ws + qs * Ns * ss ^ 2 / (2 * es)) _ ss :=
    ((((hasDerivAt_id' _).fun_pow 2).const_mul (qs * Ns)).div_const (2 * es)).const_add (0 * Ws)
  rw [hder.deriv]
  field_simp
  ring

/-- The expression for the field energy, evaluated at En = 0 and ss = Ws, equals U0s = Q0s²·Ws/(6·es), where Q0s = qs·Ns·Ws. -/
theorem field_energy_at_rest_and_full_depletion (qs Ns es Ws Q0s U0s : ℝ) (hqs : 0 < qs) (hNs : 0 < Ns) (hes : 0 < es) (hWs : 0 < Ws)
    (eQ0s : Q0s = qs * Ns * Ws) (eU0s : U0s = Q0s ^ 2 * Ws / (6 * es)) :
    es * 0 ^ 2 * Ws / 2 + qs * Ns * 0 * Ws ^ 2 / 2 + qs ^ 2 * Ns ^ 2 * Ws ^ 3 / (6 * es) = U0s := by
  subst eU0s eQ0s
  ring

/-- At fixed edge position, the derivative of the field energy with respect to the neutral field En equals the permittivity times the potential drop Vs. -/
theorem field_energy_deriv_wrt_neutral_field (qs Ns es Ws ss En Vs : ℝ) (hqs : 0 < qs) (hNs : 0 < Ns) (hes : 0 < es) (hWs : 0 < Ws)
    (hss : 0 < ss) (eVs : Vs = En * Ws + qs * Ns * ss ^ 2 / (2 * es)) :
    deriv (fun En ↦ es * En ^ 2 * Ws / 2 + qs * Ns * En * ss ^ 2 / 2 + qs ^ 2 * Ns ^ 2 * ss ^ 3 / (6 * es)) En = es * Vs := by
  subst eVs
  have hder : HasDerivAt (fun En ↦ es * En ^ 2 * Ws / 2 + qs * Ns * En * ss ^ 2 / 2 + qs ^ 2 * Ns ^ 2 * ss ^ 3 / (6 * es)) _ En :=
    ((((((hasDerivAt_id' _).fun_pow 2).const_mul es).mul_const Ws).div_const 2).fun_add ((((hasDerivAt_id' _).const_mul (qs * Ns)).mul_const (ss ^ 2)).div_const 2)).add_const (qs ^ 2 * Ns ^ 2 * ss ^ 3 / (6 * es))
  rw [hder.deriv]
  field_simp
  ring

/-- The conduction current density jrise = Js·(1 − exp(−t/taus)) satisfies jrise + taus·d(jrise)/dt = Js for t > 0. -/
theorem rising_current_solves_relaxation_equation (Js t taus jrise : ℝ) (hJs : 0 < Js) (ht : 0 < t) (htaus : 0 < taus)
    (ejrise : jrise = Js * (1 - exp ((-t) / taus))) :
    jrise + taus * deriv (fun t ↦ Js * (1 - exp ((-t) / taus))) t = Js := by
  subst ejrise
  have hder : HasDerivAt (fun t ↦ Js * (1 - exp ((-t) / taus))) _ t :=
    (((hasDerivAt_id' _).fun_neg.div_const taus).exp.const_sub 1).const_mul Js
  rw [hder.deriv]
  field_simp
  ring

/-- The dielectric relaxation time es/(qs·Ns·mus) divided by the stroke time tss = Q0s/Js equals the ratio of Js to the current density qs²·Ns²·mus·Ws/es. -/
theorem ratio_of_relaxation_time_to_stroke_time (qs Ns es Ws mus Js Q0s tss : ℝ) (hqs : 0 < qs) (hNs : 0 < Ns) (hes : 0 < es)
    (hWs : 0 < Ws) (hmus : 0 < mus) (hJs : 0 < Js) (eQ0s : Q0s = qs * Ns * Ws)
    (etss : tss = Q0s / Js) :
    es / (qs * Ns * mus) / tss = Js / (qs ^ 2 * Ns ^ 2 * mus * Ws / es) := by
  subst etss eQ0s
  field_simp

/-- The heat of a steady stroke, H1s = Js·Ws²/(2·mus), can be written with the stroke time as qs·Ns·Ws³/(2·mus·tss). -/
theorem steady_stroke_heat_in_terms_of_stroke_time (qs Ns Ws mus Js H1s Q0s tss : ℝ) (hqs : 0 < qs) (hNs : 0 < Ns) (hWs : 0 < Ws)
    (hmus : 0 < mus) (hJs : 0 < Js) (eH1s : H1s = Js * Ws ^ 2 / (2 * mus))
    (eQ0s : Q0s = qs * Ns * Ws) (etss : tss = Q0s / Js) :
    qs * Ns * Ws ^ 3 / (2 * mus * tss) = H1s := by
  subst etss eQ0s eH1s
  field_simp

/-- The heat of a steady stroke, H1s = Js·Ws²/(2·mus), can be written with the potential drop and peak field at rest and full depletion as 2·Js·V0s²/(mus·E0s²). -/
theorem steady_stroke_heat_in_terms_of_voltage_and_peak_field (qs Ns es Ws mus Js E0s H1s V0s : ℝ) (hqs : 0 < qs) (hNs : 0 < Ns) (hes : 0 < es)
    (hWs : 0 < Ws) (hmus : 0 < mus) (hJs : 0 < Js) (eE0s : E0s = qs * Ns * Ws / es)
    (eH1s : H1s = Js * Ws ^ 2 / (2 * mus)) (eV0s : V0s = qs * Ns * Ws ^ 2 / (2 * es)) :
    2 * Js * V0s ^ 2 / (mus * E0s ^ 2) = H1s := by
  subst eV0s eH1s eE0s
  field_simp

/-- With the ionised fraction fsym = 2/(1 + √(1 + 4·Ns/Ks)), the hole density fsym·Ns times the difference between the hole drift speed Js/(qs·fsym·Ns) and the edge speed Js/(qs·Ns) equals (1 − fsym)·Js/qs. -/
theorem hole_flux_relative_to_edge_at_incomplete_ionisation (qs Ns Js Ks fsym : ℝ) (hqs : 0 < qs) (hNs : 0 < Ns) (hJs : 0 < Js) (hKs : 0 < Ks)
    (efsym : fsym = 2 / (1 + √(1 + 4 * Ns / Ks))) :
    fsym * Ns * (Js / (qs * fsym * Ns) - Js / (qs * Ns)) = (1 - fsym) * Js / qs := by
  subst efsym
  field_simp

end DepletionOfAPTypeDrift
